import Mathlib

/-!
# Attraction of a hydrogen-like ion to a perfectly conducting wall

A ground-state hydrogen-like ion has its nucleus (charge Ze) fixed at height zh above a perfectly conducting plane. The electron's position relative to the nucleus is r = (rx, ry, rz), with rz along the normal; the dipole is d = −e·r. The following results are assumed.

Image charges give the fluctuating-dipole potential −e²/(4πε₀)·(⟨r²⟩/(12·zh³) + ⟨r⁴⟩/(20·zh⁵) + …). The 1s moments are ⟨r²⟩ = 3·aa² and ⟨r⁴⟩ = 45·aa⁴/2, where aa is the Bohr radius divided by Z.

In second-order coupling to vacuum modes of angular frequency ω, a transition with angular frequency omn and dipole matrix element dₙ contributes −|dₙ|²·G(b)/(48π·ε₀·zh³). Here cc is the speed of light, b = 2·omn·zh/cc, and the retardation factor G(b) behaves as 6/(πb) for large b. The mode integral uses the variable w = 2·zh·ω/cc.
-/

open Real

namespace AttractionOfAHydrogenLikeIon

/-- Half the interaction energy of the dipole with its image at distance 2·zh, whose tangential components are reversed, equals −(rx² + ry² + 2·rz²)/(64π·zh³). The common factor e²/ε₀ is omitted. -/
theorem half_dipole_image_energy (zh rx ry rz : ℝ) (hzh : 0 < zh) :
    ((-rx ^ 2) - ry ^ 2 + rz ^ 2 - 3 * rz ^ 2) / (4 * π * (2 * zh) ^ 3) / 2 = (-(rx ^ 2 + ry ^ 2 + 2 * rz ^ 2)) / (64 * π * zh ^ 3) := by
  ring

/-- Under the substitution ω = cc·w/(2·zh), the weight ω³/(4π²·cc³·(omn + ω)) of the second-order shift, multiplied by dω/dw = cc/(2·zh), equals w³/(w + b) divided by 32π²·zh³. -/
theorem mode_integrand_in_dimensionless_frequency (zh w omn cc : ℝ) (hzh : 0 < zh) (hw : 0 < w) (homn : 0 < omn) (hcc : 0 < cc) :
    1 / 2 * (1 / (2 * π ^ 2 * cc ^ 3)) * (cc * w / (2 * zh)) ^ 3 * (cc / (2 * zh)) / (omn + cc * w / (2 * zh)) = w ^ 3 / (w + 2 * omn * zh / cc) / (32 * π ^ 2 * zh ^ 3) := by
  field_simp
  ring

/-- With G(b) replaced by its large-b form 6/(πb), the factor G(b)/(48π·zh³) of one transition equals cc/(16π²·zh⁴·omn), which falls as the inverse fourth power of the height. -/
theorem retarded_limit_gives_inverse_fourth_power (zh omn cc : ℝ) (hzh : 0 < zh) (homn : 0 < omn) (hcc : 0 < cc) :
    6 / (π * (2 * omn * zh / cc)) / (48 * π * zh ^ 3) = cc / (16 * π ^ 2 * zh ^ 4 * omn) := by
  field_simp
  ring

/-- With the 1s moments inserted, the ratio of the term ⟨r⁴⟩/(20·zh⁵) of the image potential to its leading term ⟨r²⟩/(12·zh³) is 9·aa²/(2·zh²). -/
theorem relative_size_correction_for_1s_state (zh aa : ℝ) (hzh : 0 < zh) (haa : 0 < aa) :
    45 * aa ^ 4 / 2 / (20 * zh ^ 5) / (3 * aa ^ 2 / (12 * zh ^ 3)) = 9 * aa ^ 2 / (2 * zh ^ 2) := by
  field_simp
  ring

end AttractionOfAHydrogenLikeIon
